import Mathlib

/-!
# Tangent bound on the energy levels of the Salpeter Hamiltonian

With ħ = c = 1, the Salpeter Hamiltonian is H = √(p² + m²) + V(r), for a particle of mass m and momentum p in a central potential V. Here K is a positive real value of the kinetic energy √(p² + m²), rest energy included. For a constant mu > 0, (K² + mu²)/(2·mu) is the tangent to K, as a function of p², at K = mu. Replacing K by this tangent gives the constant (m² + mu²)/(2·mu) plus a Schrödinger Hamiltonian with mass mu; the levels of this sum bound those of H from above. For the Coulomb potential V = −Zα/r, write g = Zα/ν, with nuclear charge number Z, fine-structure constant α and principal quantum number ν. The Schrödinger level is taken as −mu·g²/2, so the bound is (m² + mu²)/(2·mu) − mu·g²/2.
-/

open Real

namespace TangentBoundOnTheEnergyLevels

/-- For positive K and mu, the tangent (K² + mu²)/(2·mu) minus the kinetic energy K equals the remainder (K − mu)²/(2·mu). -/
theorem tangent_minus_kinetic_energy_eq_remainder (K mu : ℝ) (hK : 0 < K) (hmu : 0 < mu) :
    (K ^ 2 + mu ^ 2) / (2 * mu) - K = (K - mu) ^ 2 / (2 * mu) := by
  field_simp
  ring

/-- For m > 0 and 0 < g < 1, the derivative of (m² + mu²)/(2·mu) with respect to mu equals g²/2 at mu = m/√(1 − g²). This is the negative of the slope of the Coulomb level −mu·g²/2. -/
theorem deriv_constant_term_at_coulomb_tangent_point (m g : ℝ) (hm : 0 < m) (hg : 0 < g) (hne : 2 * (m / √(1 - g ^ 2)) ≠ 0)
    (hne1 : √(1 - g ^ 2) ≠ 0) :
    deriv (fun mu ↦ (m ^ 2 + mu ^ 2) / (2 * mu)) (m / √(1 - g ^ 2)) = g ^ 2 / 2 := by
  have hder : HasDerivAt (fun mu ↦ (m ^ 2 + mu ^ 2) / (2 * mu)) _ (m / √(1 - g ^ 2)) :=
    (((hasDerivAt_id' _).fun_pow 2).const_add (m ^ 2)).fun_div ((hasDerivAt_id' _).const_mul 2) (by positivity)
  rw [hder.deriv]
  grind

/-- For m > 0 and 0 < g < 1, the Coulomb bound (m² + mu²)/(2·mu) − mu·g²/2 takes the value m·√(1 − g²) at mu = m/√(1 − g²). -/
theorem coulomb_tangent_bound_value (m g : ℝ) (hm : 0 < m) (hg : 0 < g) (hne : 2 * (m / √(1 - g ^ 2)) ≠ 0)
    (hne1 : √(1 - g ^ 2) ≠ 0) :
    (m ^ 2 + (m / √(1 - g ^ 2)) ^ 2) / (2 * (m / √(1 - g ^ 2))) - m / √(1 - g ^ 2) * g ^ 2 / 2 = m * √(1 - g ^ 2) := by
  grind

/-- For positive K and mu, the derivative of the tangent (K² + mu²)/(2·mu) with respect to mu, at fixed K, is 1/2 − K²/(2·mu²). -/
theorem deriv_tangent_wrt_tangent_point (K mu : ℝ) (hK : 0 < K) (hmu : 0 < mu) :
    deriv (fun mu ↦ (K ^ 2 + mu ^ 2) / (2 * mu)) mu = 1 / 2 - K ^ 2 / (2 * mu ^ 2) := by
  have hder : HasDerivAt (fun mu ↦ (K ^ 2 + mu ^ 2) / (2 * mu)) _ mu :=
    (((hasDerivAt_id' _).fun_pow 2).const_add (K ^ 2)).fun_div ((hasDerivAt_id' _).const_mul 2) (by positivity)
  rw [hder.deriv]
  field_simp
  ring

/-- For positive K and mu, the remainder (K − mu)²/(2·mu) equals the square of the deviation K² − mu² divided by 2·mu·(K + mu)². -/
theorem remainder_in_terms_of_squared_energy_deviation (K mu : ℝ) (hK : 0 < K) (hmu : 0 < mu) :
    (K - mu) ^ 2 / (2 * mu) = (K ^ 2 - mu ^ 2) ^ 2 / (2 * mu * (K + mu) ^ 2) := by
  field_simp
  ring

end TangentBoundOnTheEnergyLevels
